import Mathlib

/-!
# Polariton dispersion polynomial of an easy-axis antiferromagnet

A plane light wave travels perpendicular to the easy axis of an antiferromagnet, with its electric field along that axis. There is no static magnetic field, and damping is neglected. The permeability transverse to the axis is μ = (r + d − ω²)/(r − ω²), where ω is the angular frequency of the wave. Here r is the square of the magnetic resonance frequency, and r + d is the square of the frequency at which μ vanishes. With ep the relative permittivity along the easy axis and p = c²k² (c the vacuum speed of light, k the wavenumber), the dispersion relation c²k² = ep·μ·ω² becomes P(X) = 0 for X = ω², where P(X) = ep·X² − (ep·(r + d) + p)·X + p·r. All four quantities r, d, p and ep are positive.
-/

open Real

namespace PolaritonDispersionPolynomialOfAnEasy

/-- At the squared resonance frequency, X = r, the dispersion polynomial P has the value −ep·r·d. -/
theorem dispersion_polynomial_at_resonance (r d p ep : ℝ) (hr : 0 < r) (hd : 0 < d) (hp : 0 < p) (hep : 0 < ep) :
    ep * r ^ 2 - (ep * (r + d) + p) * r + p * r = (-ep) * r * d := by
  ring

/-- At the squared frequency where the permeability vanishes, X = r + d, the dispersion polynomial P has the value −p·d. -/
theorem dispersion_polynomial_at_permeability_zero (r d p ep : ℝ) (hr : 0 < r) (hd : 0 < d) (hp : 0 < p) (hep : 0 < ep) :
    ep * (r + d) ^ 2 - (ep * (r + d) + p) * (r + d) + p * r = (-p) * d := by
  ring

end PolaritonDispersionPolynomialOfAnEasy
